import Mathlib

/-!
# Derivative coupling at a linear two-state crossing

Two defect sites share one electron and are described along one lattice displacement x. The diabatic states are real, orthonormal and have zero derivative coupling. Their energy difference is W₁₁ − W₂₂ = b·x with slope b > 0. Their coupling W₁₂ is either a constant h or the linear function a + g·x, with value a > 0 at x = 0 and slope g > 0.

The squared adiabatic gap is b²x² + 4W₁₂². The upper and lower adiabatic states are (cos t, sin t) and (−sin t, cos t), where the mixing angle t satisfies cot 2t = b·x/(2W₁₂). Their derivative coupling is F₁₂ = −dt/dx. For constant coupling, at a fixed displacement x = u > 0, it equals h·b/(b²u² + 4h²).
-/

open Real

namespace DerivativeCouplingAtALinearTwo

/-- At a displacement u > 0, when the constant coupling is half the diabatic energy difference, h = b·u/2, the derivative coupling h·b/(b²u² + 4h²) equals 1/(4u). -/
theorem derivative_coupling_at_half_diabatic_splitting (b u : ℝ) (hb : 0 < b) (hu : 0 < u) :
    b * u / 2 * b / (b ^ 2 * u ^ 2 + 4 * (b * u / 2) ^ 2) = 1 / (4 * u) := by
  field_simp
  ring

/-- For the coupling W₁₂ = a + g·x, at any point where it is nonzero, minus the x-derivative of the mixing angle π/4 − arctan(b·x/(2W₁₂))/2 equals a·b/(b²x² + 4(a + g·x)²). -/
theorem neg_deriv_mixing_angle_for_linear_coupling (x a b g : ℝ) (ha : 0 < a) (hb : 0 < b) (hg : 0 < g) (hne : 2 * (a + g * x) ≠ 0)
    (hne1 : b ^ 2 * x ^ 2 + 4 * (a + g * x) ^ 2 ≠ 0) :
    -deriv (fun x ↦ π / 4 - arctan (b * x / (2 * (a + g * x))) / 2) x = a * b / (b ^ 2 * x ^ 2 + 4 * (a + g * x) ^ 2) := by
  have hder : HasDerivAt (fun x ↦ π / 4 - arctan (b * x / (2 * (a + g * x))) / 2) _ x :=
    ((((hasDerivAt_id' _).const_mul b).fun_div ((((hasDerivAt_id' _).const_mul g).const_add a).const_mul 2) hne).arctan.div_const 2).const_sub (π / 4)
  rw [hder.deriv]
  grind

/-- For the coupling a + g·x, the squared adiabatic gap b²x² + 4(a + g·x)² equals (b² + 4g²)(x − x₀)² + 4a²b²/(b² + 4g²), where x₀ = −4a·g/(b² + 4g²). -/
theorem squared_gap_completed_square (x a b g : ℝ) (ha : 0 < a) (hb : 0 < b) (hg : 0 < g) :
    b ^ 2 * x ^ 2 + 4 * (a + g * x) ^ 2 = (b ^ 2 + 4 * g ^ 2) * (x + 4 * a * g / (b ^ 2 + 4 * g ^ 2)) ^ 2 + 4 * a ^ 2 * b ^ 2 / (b ^ 2 + 4 * g ^ 2) := by
  field_simp
  ring

end DerivativeCouplingAtALinearTwo
